import Mathlib

/-!
# Work of forming round and square oxide islands on silicon

A flat oxide island, one layer thick, forms on silicon from a dilute layer of adsorbed oxygen atoms. The layer acts as a reservoir at fixed temperature and chemical potential. B is the edge free energy per length, the same for every edge direction and island size. A is the island area per oxygen atom. D is the free energy gained per oxygen atom in the island, apart from the edge; it is positive above the coexistence pressure. The work of forming an island is its edge free energy minus D times its number of oxygen atoms, which is treated as continuous. r is the radius of a round island and l the side of a square one. The critical radius B A / D is the radius at which the work of a round island is greatest, and this greatest work is the barrier. w is the radius divided by the critical radius.
-/

open Real

namespace WorkOfFormingRoundAndSquare

/-- The derivative of the work of forming a round island with respect to its radius r is zero at r = B A / D. -/
theorem deriv_round_island_work_eq_zero_at_critical_radius (B A D : ℝ) (hB : 0 < B) (hA : 0 < A) (hD : 0 < D) :
    deriv (fun r ↦ 2 * π * r * B - π * r ^ 2 * D / A) (B * A / D) = 0 := by
  have hder : HasDerivAt (fun r ↦ 2 * π * r * B - π * r ^ 2 * D / A) _ (B * A / D) :=
    (((hasDerivAt_id' _).const_mul (2 * π)).mul_const B).fun_sub (((((hasDerivAt_id' _).fun_pow 2).const_mul π).mul_const D).div_const A)
  rw [hder.deriv]
  grind

/-- A round island whose radius is w times the critical radius has a work of formation of 2w − w² times the barrier π B² A / D. -/
theorem round_island_work_in_units_of_critical_radius (B A D w : ℝ) (hB : 0 < B) (hA : 0 < A) (hD : 0 < D) (hw : 0 < w) :
    2 * π * (w * B * A / D) * B - π * (w * B * A / D) ^ 2 * D / A = (2 * w - w ^ 2) * π * B ^ 2 * A / D := by
  field_simp

/-- At fixed A and B, minus the derivative of the barrier π B² A / D with respect to D is π B² A / D², the number of oxygen atoms in the critical round island. -/
theorem neg_deriv_barrier_eq_critical_atom_number (B A D : ℝ) (hB : 0 < B) (hA : 0 < A) (hD : 0 < D) :
    -deriv (fun D ↦ π * B ^ 2 * A / D) D = π * B ^ 2 * A / D ^ 2 := by
  have hder : HasDerivAt (fun D ↦ π * B ^ 2 * A / D) _ D :=
    (hasDerivAt_const _ (π * B ^ 2 * A)).fun_div (hasDerivAt_id' _) (by positivity)
  rw [hder.deriv]
  ring

/-- The derivative of the work of forming a square island with respect to its side l is zero at l = 2 B A / D. -/
theorem deriv_square_island_work_eq_zero_at_critical_side (B A D : ℝ) (hB : 0 < B) (hA : 0 < A) (hD : 0 < D) :
    deriv (fun l ↦ 4 * B * l - l ^ 2 * D / A) (2 * B * A / D) = 0 := by
  have hder : HasDerivAt (fun l ↦ 4 * B * l - l ^ 2 * D / A) _ (2 * B * A / D) :=
    ((hasDerivAt_id' _).const_mul (4 * B)).fun_sub ((((hasDerivAt_id' _).fun_pow 2).mul_const D).div_const A)
  rw [hder.deriv]
  grind

/-- A square island of side 2 B A / D has a work of formation of 4 B² A / D. -/
theorem square_island_work_at_critical_side (B A D : ℝ) (hB : 0 < B) (hA : 0 < A) (hD : 0 < D) :
    4 * B * (2 * B * A / D) - (2 * B * A / D) ^ 2 * D / A = 4 * B ^ 2 * A / D := by
  field_simp
  ring

end WorkOfFormingRoundAndSquare
